import Mathlib

/-!
# Curvature and rim angle of a vapour bubble pinned on a small cavity

A vapour bubble of volume V grows quasi-statically, pinned to the circular rim (diameter d) of a cavity in a horizontal wall. Surface tension σ, liquid–vapour density difference Δρ and gravitational acceleration g are constant.

Here r is the distance from the axis, Rr the radius of the sphere of volume V, and cc = ΔρgV/(2πσ) the radius of the ring on which vertical surface tension would carry the buoyancy. With φ the profile's tangent angle (zero at the apex), the principal curvatures sum to (1/r)·d(r·sinφ)/dr. For a small mouth, the underside is taken to obey the approximation sinφ = r/Rr + cc/r.

With D₀ = (6σd/(Δρg))^(1/3), x = 2Rr/D₀ is the dimensionless bubble size and q = d/D₀ the dimensionless mouth size. The rim angle θ, measured from the wall through the liquid, then satisfies sinθ = q/x + x³.
-/

open Real

namespace CurvatureAndRimAngleOfA

/-- For positive r, cc and Rr, the underside profile sin φ = r/Rr + cc/r has the sum of principal curvatures (1/r)·d(r sin φ)/dr = 2/Rr. -/
theorem underside_curvature_sum_eq_two_div_radius (r cc Rr : ℝ) (hr : 0 < r) (hcc : 0 < cc) (hRr : 0 < Rr) :
    deriv (fun r ↦ r * (r / Rr + cc / r)) r / r = 2 / Rr := by
  have hder : HasDerivAt (fun r ↦ r * (r / Rr + cc / r)) _ r :=
    (hasDerivAt_id' _).fun_mul (((hasDerivAt_id' _).div_const Rr).fun_add ((hasDerivAt_const _ cc).fun_div (hasDerivAt_id' _) (by positivity)))
  rw [hder.deriv]
  field_simp
  ring

/-- For positive x and q, the derivative of the sine of the rim angle, q/x + x³, with respect to the bubble size x at fixed mouth size q is −q/x² + 3x². -/
theorem deriv_sin_rim_angle_wrt_bubble_size (x q : ℝ) (hx : 0 < x) (hq : 0 < q) :
    deriv (fun x ↦ q / x + x ^ 3) x = (-q) / x ^ 2 + 3 * x ^ 2 := by
  have hder : HasDerivAt (fun x ↦ q / x + x ^ 3) _ x :=
    ((hasDerivAt_const _ q).fun_div (hasDerivAt_id' _) (by positivity)).fun_add ((hasDerivAt_id' _).fun_pow 3)
  rw [hder.deriv]
  ring

end CurvatureAndRimAngleOfA
